import Mathlib

/-!
# Ions falling through a frozen matrix sheath

A plane wall bounding a uniform plasma is stepped to the potential −VV. Electrons leave a layer of thickness ss, containing singly charged ions of mass Ms and initial density nn. The resulting potential, −VV(1 − xx/ss)² at distance xx from the wall, is assumed frozen. The ions start at rest, fall without collisions and are absorbed at the wall.

qq is the elementary charge, ee the vacuum permittivity, tt the time since the step, and ww the ion plasma frequency, with ww² = qq²·nn/(ee·Ms) and ss² = 2·ee·VV/(qq·nn). yy = ss − xx is the distance from the layer's edge. As a cold fluid, the ions have density nn/cosh(ww·tt) and velocity ww·yy·tanh(ww·tt) towards the wall. In the impact energy, xx is an ion's starting position; in the flow line, yy is its starting distance from the edge.
-/

open Real

namespace IonsFallingThroughAFrozenMatrix

/-- The electric field, minus the derivative of the potential −VV(1 − xx/ss)² with respect to xx, equals −2·VV·(ss − xx)/ss². -/
theorem electric_field_of_matrix_potential (xx ss VV : ℝ) (hxx : 0 < xx) (hss : 0 < ss) (hVV : 0 < VV) :
    -deriv (fun xx ↦ (-VV) * (1 - xx / ss) ^ 2) xx = (-2) * VV * (ss - xx) / ss ^ 2 := by
  have hder : HasDerivAt (fun xx ↦ (-VV) * (1 - xx / ss) ^ 2) _ xx :=
    ((((hasDerivAt_id' _).div_const ss).const_sub 1).fun_pow 2).const_mul (-VV)
  rw [hder.deriv]
  grind

/-- The impact energy qq·VV·(1 − (1 − xx/ss)²) of an ion starting at xx has the derivative (2·qq·VV/ss)(1 − xx/ss) with respect to that starting position. -/
theorem impact_energy_deriv_wrt_starting_position (xx ss VV qq : ℝ) (hxx : 0 < xx) (hss : 0 < ss) (hVV : 0 < VV) (hqq : 0 < qq) :
    deriv (fun xx ↦ qq * VV * (1 - (1 - xx / ss) ^ 2)) xx = 2 * qq * VV / ss * (1 - xx / ss) := by
  have hder : HasDerivAt (fun xx ↦ qq * VV * (1 - (1 - xx / ss) ^ 2)) _ xx :=
    (((((hasDerivAt_id' _).div_const ss).const_sub 1).fun_pow 2).const_sub 1).const_mul (qq * VV)
  rw [hder.deriv]
  ring

/-- With ww² and ss² written out in terms of the plasma parameters, the kinetic energy ½·Ms·ww²·ss² of an ion at the limiting speed ww·ss equals qq·VV. -/
theorem kinetic_energy_at_limiting_speed_eq_charge_mul_voltage (VV qq nn Ms ee : ℝ) (hVV : 0 < VV) (hqq : 0 < qq) (hnn : 0 < nn) (hMs : 0 < Ms)
    (hee : 0 < ee) :
    Ms * (qq ^ 2 * nn / (ee * Ms)) * (2 * ee * VV / (qq * nn)) / 2 = qq * VV := by
  field_simp

/-- The density nn/cosh(ww·tt) and the velocity ww·yy·tanh(ww·tt) satisfy the continuity equation: the time derivative of the density equals minus the derivative of the flux, density times velocity, with respect to yy. -/
theorem ion_flow_satisfies_continuity_equation (yy nn ww tt : ℝ) (hyy : 0 < yy) (hnn : 0 < nn) (hww : 0 < ww) (htt : 0 < tt) :
    deriv (fun tt ↦ nn / cosh (ww * tt)) tt = -deriv (fun yy ↦ nn / cosh (ww * tt) * ww * yy * tanh (ww * tt)) yy := by
  have hder1 : HasDerivAt (fun tt ↦ nn / cosh (ww * tt)) _ tt :=
    (hasDerivAt_const _ nn).fun_div ((hasDerivAt_id' _).const_mul ww).cosh (by positivity)
  have hder2 : HasDerivAt (fun yy ↦ nn / cosh (ww * tt) * ww * yy * tanh (ww * tt)) _ yy :=
    ((hasDerivAt_id' _).const_mul (nn / cosh (ww * tt) * ww)).mul_const (tanh (ww * tt))
  rw [hder1.deriv, hder2.deriv]
  simp only [Real.sinh_eq, Real.cosh_eq, Real.tanh_eq_sinh_div_cosh]
  field_simp
  ring

/-- The time derivative of the position yy·cosh(ww·tt) on the flow line starting at yy equals the fluid velocity at that position, ww·yy·cosh(ww·tt)·tanh(ww·tt). -/
theorem flow_line_moves_with_fluid_velocity (yy ww tt : ℝ) (hyy : 0 < yy) (hww : 0 < ww) (htt : 0 < tt) :
    deriv (fun tt ↦ yy * cosh (ww * tt)) tt = ww * yy * cosh (ww * tt) * tanh (ww * tt) := by
  have hder : HasDerivAt (fun tt ↦ yy * cosh (ww * tt)) _ tt :=
    ((hasDerivAt_id' _).const_mul ww).cosh.const_mul yy
  rw [hder.deriv]
  rw [Real.tanh_eq_sinh_div_cosh]
  field_simp

/-- The time derivative of nn·ss·(1 − 1/cosh(ww·tt)), the number of ions collected per unit wall area, equals the ion flux at the wall, nn·ss·ww·sinh(ww·tt)/cosh²(ww·tt). -/
theorem collected_ions_time_deriv_eq_wall_flux (ss nn ww tt : ℝ) (hss : 0 < ss) (hnn : 0 < nn) (hww : 0 < ww) (htt : 0 < tt) :
    deriv (fun tt ↦ nn * ss * (1 - 1 / cosh (ww * tt))) tt = nn * ss * ww * sinh (ww * tt) / (cosh (ww * tt)) ^ 2 := by
  have hder : HasDerivAt (fun tt ↦ nn * ss * (1 - 1 / cosh (ww * tt))) _ tt :=
    (((hasDerivAt_const _ 1).fun_div ((hasDerivAt_id' _).const_mul ww).cosh (by positivity)).const_sub 1).const_mul (nn * ss)
  rw [hder.deriv]
  ring

end IonsFallingThroughAFrozenMatrix
